import Mathlib

/-!
# Sensitivity of the defect surface term to temperature and biaxial modulus

A dopant diffuses in a (001) film of a cubic elemental semiconductor by pairing with vacancies or self-interstitials, which the free surface keeps in equilibrium. Relaxation around a pair is isotropic, and ln D is linear in stress, where D is the diffusivity. The surface term mg is the volume that forming the defect adds at the surface: +Ω for a vacancy, −Ω for an interstitial, with Ω the volume per atomic site. It is inferred from measured slopes as mg = −th·(q1 + (q2/2 + q3)/Yb). Here th is kT, the Boltzmann constant times the temperature, and Yb is the biaxial modulus, the in-plane stress per unit in-plane strain. The slope of ln D against pressure is q1. The slopes of ln D against in-plane strain are q2 for diffusion along the film normal and q3 for diffusion in the plane along [100].
-/

open Real

namespace SensitivityOfTheDefectSurfaceTerm

/-- The thermal energy kT times the derivative of the inferred surface term with respect to kT, at fixed modulus and slopes, equals the surface term itself. -/
theorem thermal_energy_mul_deriv_surface_term_eq_surface_term (th Yb q1 q2 q3 mg : ℝ) (hth : 0 < th) (hYb : 0 < Yb)
    (emg : mg = (-th) * (q1 + (q2 / 2 + q3) / Yb)) :
    th * deriv (fun th ↦ (-th) * (q1 + (q2 / 2 + q3) / Yb)) th = mg := by
  subst emg
  have hder : HasDerivAt (fun th ↦ (-th) * (q1 + (q2 / 2 + q3) / Yb)) _ th :=
    (hasDerivAt_id' _).fun_neg.mul_const (q1 + (q2 / 2 + q3) / Yb)
  rw [hder.deriv]
  ring

/-- The biaxial modulus times the derivative of the inferred surface term with respect to that modulus, at fixed kT and slopes, equals kT/Yb times the sum of half the normal-transport strain slope and the full in-plane-transport strain slope. -/
theorem modulus_mul_deriv_surface_term_eq (th Yb q1 q2 q3 : ℝ) (hth : 0 < th) (hYb : 0 < Yb) :
    Yb * deriv (fun Yb ↦ (-th) * (q1 + (q2 / 2 + q3) / Yb)) Yb = th * (q2 / 2 + q3) / Yb := by
  have hder : HasDerivAt (fun Yb ↦ (-th) * (q1 + (q2 / 2 + q3) / Yb)) _ Yb :=
    (((hasDerivAt_const _ (q2 / 2 + q3)).fun_div (hasDerivAt_id' _) (by positivity)).const_add q1).const_mul (-th)
  rw [hder.deriv]
  field_simp
  ring

end SensitivityOfTheDefectSurfaceTerm
